import Mathlib

/-!
# Plasmon dispersion of the electron gas in the random phase approximation: two algebraic steps

Electrons of mass m fill a Fermi sphere (Fermi velocity v_F, Fermi energy E_F) at zero temperature on a uniform neutralising background, with plasma frequency ω_p. Their density response is treated in the random phase approximation.

In the first theorem, k is the disturbance's wave number q, w its angular frequency ω, v an electron's velocity component along the wave, and b the recoil frequency ħq²/2m. The polarisation is proportional to the Fermi-sphere average of 1/(w − kv − b) − 1/(w − kv + b).

In the second theorem, b is instead the pure number γ = ħω_p/(4E_F). With Q = qv_F/ω_p, the plasmon frequency, taken as given, is ω_pl/ω_p = 1 + (3/10)Q² + (γ²/2 − 3/280)Q⁴ + O(Q⁶). The effective dispersion coefficient α_eff = m(ω_pl − ω_p)/(ħq²) tends to α = 3E_F/(5ħω_p) as q → 0.
-/

open Real

namespace PlasmonDispersionOfTheElectronGas

/-- For positive k, v, w, b and nonzero denominators, the difference 1/(w − kv − b) − 1/(w − kv + b) of an electron's two terms in the polarisation equals the single fraction 2b/((w − kv)² − b²). -/
theorem polarisation_fractions_combine (k v w b : ℝ) (hk : 0 < k) (hv : 0 < v) (hw : 0 < w) (hb : 0 < b)
    (hne : w - k * v - b ≠ 0) (hne1 : w - k * v + b ≠ 0) (hne2 : (w - k * v) ^ 2 - b ^ 2 ≠ 0) :
    1 / (w - k * v - b) - 1 / (w - k * v + b) = 2 * b / ((w - k * v) ^ 2 - b ^ 2) := by
  field_simp
  ring

/-- The Q⁴ coefficient b²/2 − 3/280 of ω_pl/ω_p, divided by the Q² coefficient 3/10, equals 5b²/3 − 1/28, where b = γ. This ratio is the coefficient of Q² in α_eff/α. -/
theorem quartic_to_quadratic_dispersion_coefficient_ratio (b : ℝ) (hb : 0 < b) :
    (b ^ 2 / 2 - 3 / 280) / (3 / 10) = 5 * b ^ 2 / 3 - 1 / 28 := by
  ring

end PlasmonDispersionOfTheElectronGas
